import Mathlib

/-!
# Relative entropy of a capacitor's voltage after a temperature step of its resistor

An ideal capacitor C is connected across an ideal resistor R with classical Gaussian white Nyquist noise; R and C are constant. The circuit is in equilibrium at temperature T₀ until the resistor is switched to T at time t = 0. The voltage density p then obeys a Fokker–Planck equation and stays a zero-mean Gaussian.

The symbol w is the dimensionless time t/τ, with τ = RC, and z is T₀/T. The symbol y is the voltage variance divided by its new equilibrium value k_BT/C; its value at w is yw = 1 + (z − 1)·exp(−2w). The relative entropy of p with respect to the Boltzmann density p_eq at T is H = (y − 1 − log y)/2. The dissipation I, the mean of (k_BT/(RC²))·(∂ log(p/p_eq)/∂V)² over the voltage V, satisfies τI = (y − 1)²/y. These expressions are taken as given.
-/

open Real

namespace RelativeEntropyOfACapacitorS

/-- For w > 0 and z > 0, along the relaxation of the variance ratio, the derivative of the relative entropy H with respect to w = t/τ equals −(yw − 1)²/yw, which is −τI. -/
theorem relative_entropy_rate_eq_neg_dissipation (w z yw : ℝ) (hw : 0 < w) (hz : 0 < z) (hne : yw ≠ 0)
    (eyw : yw = 1 + (z - 1) * exp ((-2) * w)) :
    deriv (fun w ↦ (1 + (z - 1) * exp ((-2) * w) - 1 - log (1 + (z - 1) * exp ((-2) * w))) / 2) w = (-(yw - 1) ^ 2) / yw := by
  subst eyw
  have hder : HasDerivAt (fun w ↦ (1 + (z - 1) * exp ((-2) * w) - 1 - log (1 + (z - 1) * exp ((-2) * w))) / 2) _ w :=
    ((((((hasDerivAt_id' _).const_mul (-2)).exp.const_mul (z - 1)).const_add 1).sub_const 1).fun_sub (((((hasDerivAt_id' _).const_mul (-2)).exp.const_mul (z - 1)).const_add 1).log (by positivity))).div_const 2
  rw [hder.deriv]
  grind

/-- For any positive variance ratio y, the scaled dissipation τI = (y − 1)²/y minus twice the relative entropy, 2H = y − 1 − log y, equals (y·log y − y + 1)/y. -/
theorem scaled_dissipation_sub_twice_relative_entropy_eq (y : ℝ) (hy : 0 < y) :
    (y - 1) ^ 2 / y - (y - 1 - log y) = (y * log y - y + 1) / y := by
  field_simp
  ring

end RelativeEntropyOfACapacitorS
